import Mathlib

/-!
# Finite gas exchange time in time-multiplexed silicon etching

Silicon etching alternates an SF₆ etch step (length ve) and a C₄F₈ deposition step (length vd) in a well-mixed chamber with respective residence times ue and ud, inversely proportional to the flows. At etch-gas mole fraction xs, polymer arrives at rate D·(1−xs) and is removed from covered area at rate S·xs; only bare silicon etches, at rate E·xs; rs = D/S. On an open trench floor (no continuous film), polymer arrival and removal balance.

The etch-gas fraction is y0 at the etch step's start and y1 at its end; t is time since the current step began; b1 = exp(−ve/ue), b2 = exp(−vd/ud). In the periodic state the fraction's integral over a period is ve+dl, with dl = (ud−ue)(y1−y0). The gain is the period integral of g = (1+rs)·xs−rs; when positive, it equals the depth etched per cycle divided by E.
-/

open Real

namespace FiniteGasExchangeTimeInTime

/-- The net growth rate of a continuous polymer film in units of S, arrival rs·(1 − xs) minus removal xs, equals −g. -/
theorem film_growth_rate_eq_neg_g (rs xs : ℝ) (hrs : 0 < rs) (hxs : 0 < xs) :
    rs * (1 - xs) - xs = -((1 + rs) * xs - rs) := by
  ring

/-- On an open floor with the balanced polymer coverage rs·(1 − xs)/xs, the silicon etch rate in units of E, xs times the uncovered fraction, equals g. -/
theorem open_floor_etch_rate_eq_g (rs xs : ℝ) (hrs : 0 < rs) (hxs : 0 < xs) :
    xs * (1 - rs * (1 - xs) / xs) = (1 + rs) * xs - rs := by
  field_simp
  ring

/-- The etch-gas fraction x(t) = 1 − (1 − y0)·exp(−t/ue) satisfies the mixing equation of the etch step, ue·dx/dt = 1 − x. -/
theorem etch_step_fraction_solves_mixing_equation (t ue y0 : ℝ) (ht : 0 < t) (hue : 0 < ue) (hy0 : 0 < y0) :
    ue * deriv (fun t ↦ 1 - (1 - y0) * exp ((-t) / ue)) t = 1 - (1 - (1 - y0) * exp ((-t) / ue)) := by
  have hder : HasDerivAt (fun t ↦ 1 - (1 - y0) * exp ((-t) / ue)) _ t :=
    (((hasDerivAt_id' _).fun_neg.div_const ue).exp.const_mul (1 - y0)).const_sub 1
  rw [hder.deriv]
  field_simp
  ring

/-- The etch-gas fraction x(t) = y1·exp(−t/ud) satisfies the mixing equation of the deposition step, ud·dx/dt = −x. -/
theorem deposition_step_fraction_solves_mixing_equation (t ud y1 : ℝ) (ht : 0 < t) (hud : 0 < ud) (hy1 : 0 < y1) :
    ud * deriv (fun t ↦ y1 * exp ((-t) / ud)) t = (-y1) * exp ((-t) / ud) := by
  have hder : HasDerivAt (fun t ↦ y1 * exp ((-t) / ud)) _ t :=
    ((hasDerivAt_id' _).fun_neg.div_const ud).exp.const_mul y1
  rw [hder.deriv]
  field_simp

/-- With y1 = (1 − b1)/(1 − b1·b2) and y0 = b2·y1, the fraction 1 − (1 − y0)·b1 reached at the end of the etch step is again y1. -/
theorem end_of_etch_fraction_satisfies_periodicity (b1 b2 : ℝ) (hb1 : 0 < b1) (hb2 : 0 < b2) (hne : 1 - b1 * b2 ≠ 0) :
    1 - (1 - b2 * (1 - b1) / (1 - b1 * b2)) * b1 = (1 - b1) / (1 - b1 * b2) := by
  grind

/-- The gain (1 + rs)(ve + dl) − rs·(ve + vd) equals its value for instantaneous gas exchange, ve − rs·vd, plus the correction (1 + rs)·dl. It is stated for positive dl. -/
theorem gain_eq_instant_exchange_gain_plus_correction (ve vd rs dl : ℝ) (hve : 0 < ve) (hvd : 0 < vd) (hrs : 0 < rs) (hdl : 0 < dl) :
    (1 + rs) * (ve + dl) - rs * (ve + vd) = ve - rs * vd + (1 + rs) * dl := by
  ring

/-- Moving a positive time dl from the deposition step to the etch step in the instantaneous-exchange gain ve − rs·vd gives the corrected gain ve − rs·vd + (1 + rs)·dl. -/
theorem correction_eq_time_transfer_between_steps (ve vd rs dl : ℝ) (hve : 0 < ve) (hvd : 0 < vd) (hrs : 0 < rs) (hdl : 0 < dl) :
    ve + dl - rs * (vd - dl) = ve - rs * vd + (1 + rs) * dl := by
  ring

/-- The periodic swing of the etch-gas fraction, y1 − y0 = (1 − b1)(1 − b2)/(1 − b1·b2), subtracted from 1, equals b1 + b2 minus the term b1·b2·(2 − b1 − b2)/(1 − b1·b2). -/
theorem one_minus_composition_swing_eq (b1 b2 : ℝ) (hb1 : 0 < b1) (hb2 : 0 < b2) (hne : 1 - b1 * b2 ≠ 0) :
    1 - (1 - b1) * (1 - b2) / (1 - b1 * b2) = b1 + b2 - b1 * b2 * (2 - b1 - b2) / (1 - b1 * b2) := by
  field_simp
  ring

/-- With the swing y1 − y0 replaced by its short-step approximation ve·vd/(ve·ud + vd·ue), the mean etch-gas fraction (ve + dl)/(ve + vd) equals (ve/ue)/(ve/ue + vd/ud), the share of etch gas in the total gas supplied. -/
theorem short_step_mean_fraction_eq_supply_share (ue ud ve vd : ℝ) (hue : 0 < ue) (hud : 0 < ud) (hve : 0 < ve) (hvd : 0 < vd) :
    (ve + (ud - ue) * ve * vd / (ve * ud + vd * ue)) / (ve + vd) = ve / ue / (ve / ue + vd / ud) := by
  field_simp
  ring

end FiniteGasExchangeTimeInTime
